import Mathlib

/-!
# Critical end point of a field-induced polar phase in a ZrO₂ film

A ZrO₂ film with uniform polarisation P in a parallel field E has the free energy per volume G = AP²/2 − bP⁴/4 + gP⁶/6 − EP. Here b and g are positive constants, and A is linear in temperature and vanishes at T₀. Stationary states obey E = AP − bP³ + gP⁵.

The first-order line between the less and the more polar state ends at a critical end point, where A = As and P = ps. At zero field, the transition has A = Az, and its polar state has P = pz.

As data, the end point has polarisation p, field ee and temperature tt, and the line has the slope ss = dE/dT there. AI, bI and gI are the values of As, b and g inferred from p and ee. The inferred T₀ is tt − 15ee/(8ss).
-/

open Real

namespace CriticalEndPointOfAField

/-- For A = As and polarisation ps, the field of the stationary state is (6b²/(25g))·√(3b/(10g)). -/
theorem end_point_field_from_coefficients (b g As ps : ℝ) (hb : 0 < b) (hg : 0 < g) (eAs : As = 9 * b ^ 2 / (20 * g))
    (eps : ps = √(3 * b / (10 * g))) :
    As * ps - b * ps ^ 3 + g * ps ^ 5 = 6 * b ^ 2 / (25 * g) * √(3 * b / (10 * g)) := by
  subst eps eAs
  grind

/-- With the inferred coefficients AI, bI and gI, the stationary state of polarisation p has the field ee. -/
theorem inferred_coefficients_reproduce_end_point_field (p ee AI bI gI : ℝ) (hp : 0 < p) (hee : 0 < ee) (eAI : AI = 15 * ee / (8 * p))
    (ebI : bI = 5 * ee / (4 * p ^ 3)) (egI : gI = 3 * ee / (8 * p ^ 5)) :
    AI * p - bI * p ^ 3 + gI * p ^ 5 = ee := by
  subst egI ebI eAI
  field_simp
  ring

/-- The inferred coefficients satisfy the end-point relation AI = 9bI²/(20gI). -/
theorem inferred_coefficients_satisfy_end_point_condition (p ee AI bI gI : ℝ) (hp : 0 < p) (hee : 0 < ee) (eAI : AI = 15 * ee / (8 * p))
    (ebI : bI = 5 * ee / (4 * p ^ 3)) (egI : gI = 3 * ee / (8 * p ^ 5)) :
    9 * bI ^ 2 / (20 * gI) = AI := by
  subst egI ebI eAI
  field_simp
  ring

/-- At zero field and A = Az, the free energy at polarisation pz is zero, the same as at P = 0. -/
theorem polar_state_has_zero_free_energy_at_zero_field_transition (b g Az pz : ℝ) (hb : 0 < b) (hg : 0 < g) (eAz : Az = 3 * b ^ 2 / (16 * g))
    (epz : pz = √(3 * b / (4 * g))) :
    Az * pz ^ 2 / 2 - b * pz ^ 4 / 4 + g * pz ^ 6 / 6 = 0 := by
  subst epz eAz
  grind

/-- For A = Az, the polarisation pz satisfies the stationarity condition at zero field. -/
theorem polar_state_is_stationary_at_zero_field_transition (b g Az pz : ℝ) (hb : 0 < b) (hg : 0 < g) (eAz : Az = 3 * b ^ 2 / (16 * g))
    (epz : pz = √(3 * b / (4 * g))) :
    Az * pz - b * pz ^ 3 + g * pz ^ 5 = 0 := by
  subst epz eAz
  grind

/-- The coefficient A at the zero-field transition is 5/12 of its value at the critical end point. -/
theorem ratio_of_zero_field_transition_to_end_point_coefficient (b g As Az : ℝ) (hb : 0 < b) (hg : 0 < g) (eAs : As = 9 * b ^ 2 / (20 * g))
    (eAz : Az = 3 * b ^ 2 / (16 * g)) :
    Az / As = 5 / 12 := by
  subst eAz eAs
  field_simp
  ring

/-- The logarithmic derivative of the inferred coefficient bI with respect to the end-point polarisation, d ln bI/d ln p at fixed ee, is −3. -/
theorem log_sensitivity_of_quartic_coefficient_to_polarisation (p ee : ℝ) (hp : 0 < p) (hee : 0 < ee) :
    p * deriv (fun p ↦ log (5 * ee / (4 * p ^ 3))) p = -3 := by
  have hder : HasDerivAt (fun p ↦ log (5 * ee / (4 * p ^ 3))) _ p :=
    ((hasDerivAt_const _ (5 * ee)).fun_div (((hasDerivAt_id' _).fun_pow 3).const_mul 4) (by positivity)).log (by positivity)
  rw [hder.deriv]
  field_simp
  ring

/-- The logarithmic derivative of the inferred coefficient gI with respect to the end-point polarisation, d ln gI/d ln p at fixed ee, is −5. -/
theorem log_sensitivity_of_sextic_coefficient_to_polarisation (p ee : ℝ) (hp : 0 < p) (hee : 0 < ee) :
    p * deriv (fun p ↦ log (3 * ee / (8 * p ^ 5))) p = -5 := by
  have hder : HasDerivAt (fun p ↦ log (3 * ee / (8 * p ^ 5))) _ p :=
    ((hasDerivAt_const _ (3 * ee)).fun_div (((hasDerivAt_id' _).fun_pow 5).const_mul 8) (by positivity)).log (by positivity)
  rw [hder.deriv]
  field_simp
  ring

end CriticalEndPointOfAField
